import Mathlib

/-!
# Facing reactive pairs between two partly reactive oxide surfaces

Two oxide surfaces A and B with n sites each are in contact, so that every site faces exactly one site of the other surface. A site is reactive if it carries an accessible hydroxyl group. A has p reactive sites and B has q; a = p/n and b = q/n are the reactive fractions, and f is the fraction of all positions at which both facing sites are reactive.

For the variance, all choices of A's reactive positions are equally probable, whatever the pattern on B. The number of facing reactive pairs then has the mean pq/n and the mean square pq/n + pq(p − 1)(q − 1)/(n(n − 1)).

For the energy, a position releases u if both sites are reactive, v if only the site on A is, w if only the site on B is, and z if neither is.
-/

open Real

namespace FacingReactivePairsBetweenTwoPartly

/-- The mean square of the number of facing reactive pairs minus the square of its mean equals pq(n − p)(n − q)/(n²(n − 1)). -/
theorem variance_of_facing_reactive_pairs (p q n : ℝ) (hp : 0 < p) (hq : 0 < q) (hn : 0 < n) (hne : n * (n - 1) ≠ 0)
    (hne1 : n ^ 2 * (n - 1) ≠ 0) :
    p * q / n + p * q * (p - 1) * (q - 1) / (n * (n - 1)) - p ^ 2 * q ^ 2 / n ^ 2 = p * q * (n - p) * (n - q) / (n ^ 2 * (n - 1)) := by
  grind

/-- The average energy released per position, summed over the four classes of position, is a linear function of f at fixed a and b. Its slope is u − v − w + z, and its offset is va + wb + z(1 − a − b). -/
theorem energy_per_position_linear_in_pair_fraction (a b f u v w z : ℝ) (ha : 0 < a) (hb : 0 < b) (hf : 0 < f) :
    u * f + v * (a - f) + w * (b - f) + z * (1 - a - b + f) = v * a + w * b + z * (1 - a - b) + (u - v - w + z) * f := by
  ring

end FacingReactivePairsBetweenTwoPartly
